import Mathlib

/-!
# Reduction factor of the statically screened Fröhlich polaron shift

An electron at the bottom of an isotropic parabolic polar band lowers its energy by virtual emission of longitudinal optical phonons, and mobile carriers screen this coupling. The phonons have a single angular frequency ω, which the carriers leave unshifted, and the lattice is in its phonon ground state. For static Debye screening, second-order perturbation theory gives the energy shift ΔE = −αħω · gk, where α is the Fröhlich coupling constant without carriers.

The symbol kap is the dimensionless screening strength k_D ℓ, with k_D the inverse screening length, ℓ = √(ħ/(2mω)) the polaron length and m the band mass. The symbol gk is the reduction factor, the ratio of the screened to the unscreened shift. Its closed form gk = (1 + kap/2)/(1 + kap)² is taken as a hypothesis, with kap > 0.
-/

open Real

namespace ReductionFactorOfTheStaticallyScreened

/-- The reduction factor of the polaron shift is the arithmetic mean of 1/(1 + kap) and 1/(1 + kap)². -/
theorem reduction_factor_eq_mean (kap gk : ℝ) (hkap : 0 < kap) (egk : gk = (1 + kap / 2) / (1 + kap) ^ 2) :
    gk = (1 / (1 + kap) + 1 / (1 + kap) ^ 2) / 2 := by
  subst egk
  field_simp
  ring

/-- The ratio of the reduction factor to its strong-screening form 1/(2 kap) is less than one by exactly 1/(1 + kap)². -/
theorem reduction_factor_relative_to_strong_screening_form (kap gk : ℝ) (hkap : 0 < kap) (egk : gk = (1 + kap / 2) / (1 + kap) ^ 2) :
    2 * kap * gk = 1 - 1 / (1 + kap) ^ 2 := by
  subst egk
  field_simp
  ring

end ReductionFactorOfTheStaticallyScreened
